import Mathlib

/-!
# Thermal bias in rate-of-rise flow measurement: energy input and cooling after closure

A rigid vessel initially holds ns moles of ideal gas at the constant wall temperature Ts. The same gas enters at constant molar flow qs with stagnation temperature Ts; the flow is inferred from the pressure rise. Rs is the gas constant, cs the constant molar heat capacity at constant volume, and γ = (cs + Rs)/cs. The gas has one temperature T, with fractional rise y = (T − Ts)/Ts. The wall removes heat at the rate Gs·Ts·y, where Gs is the heat-transfer coefficient times the wall area. The thermal time constant is τ = ns·cs/Gs, and ε = qs·cs/Gs is the fractional fill per time constant. Once the inlet closes, x is the admitted amount divided by ns, t is the time since closure, and the energy balance reads ns·(1 + x)·cs·dy/dt = −Gs·y. All variables in the theorems are positive.
-/

open Real

namespace ThermalBiasInRateOfRise

/-- The enthalpy inflow qs·(cs + Rs)·Ts minus the heat flow to the wall Gs·Ts·y equals qs·cs·Ts·(γ − y/ε). -/
theorem net_energy_inflow_factorization (y qs cs Rs Gs Ts : ℝ) (hy : 0 < y) (hqs : 0 < qs) (hcs : 0 < cs) (hRs : 0 < Rs)
    (hGs : 0 < Gs) (hTs : 0 < Ts) :
    qs * (cs + Rs) * Ts - Gs * Ts * y = qs * cs * Ts * ((cs + Rs) / cs - y / (qs * cs / Gs)) := by
  field_simp

/-- The exponential exp(−t/(τ·(1 + x))), with time constant τ·(1 + x), satisfies the energy balance after the inlet closes, ns·(1 + x)·cs·dy/dt = −Gs·y. -/
theorem exponential_decay_solves_cooling_after_closure (x t ns cs Gs : ℝ) (hx : 0 < x) (ht : 0 < t) (hns : 0 < ns) (hcs : 0 < cs) (hGs : 0 < Gs) :
    ns * (1 + x) * cs * deriv (fun t ↦ exp ((-t) / (ns * cs / Gs * (1 + x)))) t = (-Gs) * exp ((-t) / (ns * cs / Gs * (1 + x))) := by
  have hder : HasDerivAt (fun t ↦ exp ((-t) / (ns * cs / Gs * (1 + x)))) _ t :=
    ((hasDerivAt_id' _).fun_neg.div_const (ns * cs / Gs * (1 + x))).exp
  rw [hder.deriv]
  field_simp

end ThermalBiasInRateOfRise
